import Mathlib

/-!
# Error propagation from three surface-potential readings of a transistor

An n-channel transistor has an exponential tail of trap states, whose trapped electrons carry all the film charge. Source and drain are grounded. Three readings at surface potentials p_j with equal spacing Δ obey V_j = V_FB + p_j + B·rr^(j−1), j = 1, 2, 3. Here V_j is the gate voltage, V_FB the flat-band voltage, B the oxide voltage at the first reading, and rr = exp(Δ/φ) with φ = 2kT_t/q and tail temperature T_t.

Reading errors δV_j and δp_j combine to first order into the equivalent gate-voltage errors e1, e2, e3, where e_j = δV_j − (1 + B·rr^(j−1)/φ)·δp_j. The resulting parameter errors, with p_1 and Δ held at their nominal values in B and rr, are ta = δV_FB, tb = δB and tc = B·δ(ln rr).
-/

open Real

namespace ErrorPropagationFromThreeSurfacePotential

/-- For positive e1, e2 and e3, the stated formulas for the errors of the flat-band voltage and of B add up to the equivalent gate-voltage error e1 of the first reading. -/
theorem parameter_errors_reproduce_first_reading_error (rr e1 e2 e3 ta tb : ℝ) (hrr : 0 < rr) (he1 : 0 < e1) (he2 : 0 < e2) (he3 : 0 < e3)
    (hne : (rr - 1) ^ 2 ≠ 0) (eta : ta = (rr ^ 2 * e1 - 2 * rr * e2 + e3) / (rr - 1) ^ 2)
    (etb : tb = ((1 - 2 * rr) * e1 + 2 * rr * e2 - e3) / (rr - 1) ^ 2) :
    ta + tb = e1 := by
  subst etb eta
  grind

/-- For positive e1, e2 and e3, the stated formulas for the three parameter errors satisfy the linearized equation of the second reading, ta + rr·(tb + tc) = e2. -/
theorem parameter_errors_reproduce_second_reading_error (rr e1 e2 e3 ta tb tc : ℝ) (hrr : 0 < rr) (he1 : 0 < e1) (he2 : 0 < e2) (he3 : 0 < e3)
    (hne : (rr - 1) ^ 2 ≠ 0) (hne1 : rr * (rr - 1) ≠ 0)
    (eta : ta = (rr ^ 2 * e1 - 2 * rr * e2 + e3) / (rr - 1) ^ 2)
    (etb : tb = ((1 - 2 * rr) * e1 + 2 * rr * e2 - e3) / (rr - 1) ^ 2)
    (etc : tc = (rr * e1 - (1 + rr) * e2 + e3) / (rr * (rr - 1))) :
    ta + rr * (tb + tc) = e2 := by
  subst etc etb eta
  grind

/-- For positive e1, e2 and e3, the stated formulas for the three parameter errors satisfy the linearized equation of the third reading, ta + rr²·(tb + 2·tc) = e3. -/
theorem parameter_errors_reproduce_third_reading_error (rr e1 e2 e3 ta tb tc : ℝ) (hrr : 0 < rr) (he1 : 0 < e1) (he2 : 0 < e2) (he3 : 0 < e3)
    (hne : (rr - 1) ^ 2 ≠ 0) (hne1 : rr * (rr - 1) ≠ 0)
    (eta : ta = (rr ^ 2 * e1 - 2 * rr * e2 + e3) / (rr - 1) ^ 2)
    (etb : tb = ((1 - 2 * rr) * e1 + 2 * rr * e2 - e3) / (rr - 1) ^ 2)
    (etc : tc = (rr * e1 - (1 + rr) * e2 + e3) / (rr * (rr - 1))) :
    ta + rr ^ 2 * (tb + 2 * tc) = e3 := by
  subst etc etb eta
  grind

end ErrorPropagationFromThreeSurfacePotential
